import Mathlib

/-!
# Electromigration lifetime of a metal line with a void under a via

Electrons drive metal atoms away from a void under a via, which supplies no new atoms. The line fails when the void has grown by a fixed length. Temperature and material parameters are constant.

In the first theorem, x is the position along the force fs on dilute marked atoms, ks the thermal energy kT (Boltzmann constant times temperature) and Ds the diffusivity. In the second, x is the work of the electron-wind force over one hop length, divided by 2kT; the mean lifetime is proportional to 1/sinh x.

Net atoms crossing a plane away from the void are counted: q is the rate of backward hops, q + d that of forward hops.

js is the current density, and jb the current density whose wind force equals in size the force from a constant stress gradient. The lifetime is proportional to 1/(js − jb) if this gradient opposes the wind, and to 1/(js + jb) if it assists.
-/

open Real

namespace ElectromigrationLifetimeOfAMetalLine

/-- For marked atoms with the concentration profile exp(fs·x/ks), the diffusivity times the concentration gradient equals the drift flux with mobility Ds/ks. -/
theorem diffusion_term_eq_drift_term_for_exponential_profile (x fs ks Ds : ℝ) (hx : 0 < x) (hfs : 0 < fs) (hks : 0 < ks) (hDs : 0 < Ds) :
    Ds * deriv (fun x ↦ exp (fs * x / ks)) x = Ds / ks * fs * exp (fs * x / ks) := by
  have hder : HasDerivAt (fun x ↦ exp (fs * x / ks)) _ x :=
    (((hasDerivAt_id' _).const_mul fs).div_const ks).exp
  rw [hder.deriv]
  ring

/-- For a mean lifetime proportional to 1/sinh x, the negative logarithmic slope with respect to x is x·cosh x/sinh x. -/
theorem neg_log_slope_of_inv_sinh_lifetime (x : ℝ) (hx : 0 < x) :
    (-x) * deriv (fun x ↦ log (1 / sinh x)) x = x * cosh x / sinh x := by
  have hder : HasDerivAt (fun x ↦ log (1 / sinh x)) _ x :=
    ((hasDerivAt_const _ 1).fun_div (hasDerivAt_id' _).sinh (by positivity)).log (by positivity)
  rw [hder.deriv]
  field_simp
  ring

/-- The ratio of the backward to the forward hop rate satisfies the first-hop equation for the probability that the count ever falls one below its present value. -/
theorem hop_rate_ratio_satisfies_first_hop_equation (q d : ℝ) (hq : 0 < q) (hd : 0 < d) :
    (2 * q + d) * (q / (q + d)) = q + (q + d) * (q / (q + d)) ^ 2 := by
  field_simp
  ring

/-- For a lifetime proportional to 1/(js − jb), with the stress gradient opposing the electron wind, the current exponent is js/(js − jb). -/
theorem current_exponent_with_opposing_stress_gradient (js jb : ℝ) (hjs : 0 < js) (hjb : 0 < jb) (hne : js - jb ≠ 0) :
    (-js) * deriv (fun js ↦ 1 / (js - jb)) js * (js - jb) = js / (js - jb) := by
  have hder : HasDerivAt (fun js ↦ 1 / (js - jb)) _ js :=
    (hasDerivAt_const _ 1).fun_div ((hasDerivAt_id' _).sub_const jb) hne
  rw [hder.deriv]
  field_simp
  ring

/-- For a lifetime proportional to 1/(js + jb), with the stress gradient assisting the electron wind, the current exponent is js/(js + jb). -/
theorem current_exponent_with_assisting_stress_gradient (js jb : ℝ) (hjs : 0 < js) (hjb : 0 < jb) :
    (-js) * deriv (fun js ↦ log (1 / (js + jb))) js = js / (js + jb) := by
  have hder : HasDerivAt (fun js ↦ log (1 / (js + jb))) _ js :=
    ((hasDerivAt_const _ 1).fun_div ((hasDerivAt_id' _).add_const jb) (by positivity)).log (by positivity)
  rw [hder.deriv]
  field_simp
  ring

end ElectromigrationLifetimeOfAMetalLine
